import Mathlib

/-!
# Zeeman parameters from light-hole g-factors

In a biaxially strained semiconductor layer grown on (001), the valence quartet at k = 0 separates into a heavy-hole and a light-hole doublet. A magnetic field B acts on the quartet through −2μ_B[κ J·B + q(J_x³B_x + J_y³B_y + J_z³B_z)], where J is the spin-3/2 operator, μ_B is the Bohr magneton and z is the growth axis. Orbital effects of the field are left out. The dimensionless coefficients κ and q, written kap and q in the theorems, are both taken as positive. Projecting this term on the light-hole doublet alone gives the g-factor magnitudes 2·kap + q/2 for a field along z and 4·kap + 10·q for a field in the plane of the layer.
-/

open Real

namespace ZeemanParametersFromLightHoleG

/-- Subtracting twice the light-hole g-factor along the growth axis from the in-plane one and dividing by 9 gives the cubic Zeeman coefficient q. -/
theorem q_from_light_hole_g_factors (kap q : ℝ) (hkap : 0 < kap) (hq : 0 < q) :
    (4 * kap + 10 * q - 2 * (2 * kap + q / 2)) / 9 = q := by
  ring

/-- Subtracting the in-plane light-hole g-factor from 20 times the one along the growth axis and dividing by 36 gives the linear Zeeman coefficient κ. -/
theorem kappa_from_light_hole_g_factors (kap q : ℝ) (hkap : 0 < kap) (hq : 0 < q) :
    (20 * (2 * kap + q / 2) - (4 * kap + 10 * q)) / 36 = kap := by
  ring

end ZeemanParametersFromLightHoleG
